import Mathlib

/-!
# Friedel pairs and the estimation of the Flack parameter

In kinematic X-ray diffraction, Friedel mates ±h have Ua = |F(h)|² and Ub = |F(−h)|². A volume fraction xx (Flack parameter) is inverted; domains add in intensity. With shared scale Kk, the mates' expected counts are Iplus, Iminus; their observed counts are Na, Nb. A pair's quotient is difference over sum. The expected counts' quotient qq becomes qeta under unequal scales Kk·(1±eta).

Three Friedel pairs have model quotients Qa, Qb, Qc and observed quotients oa, ob, oc with fixed standard deviations sa, sb, sc. The Parsons fit minimises the weighted squared-residual sum chisq over the slope gam, representing 1−2·xx. Ws = ΣQ²/s², ghat is the fitted slope, and xhat = (1−ghat)/2 estimates xx.

Three atoms have scattering factors fa+i·ga, fb+i·gb, fc+i·gc, with Cab = fa·gb−fb·ga and likewise Cac, Cbc.
-/

open Real

namespace FriedelPairsAndTheEstimationOf

/-- For a crystal with inverted fraction xx, the quotient of the expected counts of a Friedel pair is 1 − 2·xx times the model quotient (Ua − Ub)/(Ua + Ub). The shared scale Kk cancels. -/
theorem twinned_quotient_eq_one_sub_two_x_mul_model_quotient (Ua Ub Kk xx Iminus Iplus : ℝ) (hUa : 0 < Ua) (hUb : 0 < Ub) (hKk : 0 < Kk)
    (hxx : 0 < xx) (hne : Iplus + Iminus ≠ 0)
    (eIminus : Iminus = Kk * ((1 - xx) * Ub + xx * Ua))
    (eIplus : Iplus = Kk * ((1 - xx) * Ua + xx * Ub)) :
    (Iplus - Iminus) / (Iplus + Iminus) = (1 - 2 * xx) * (Ua - Ub) / (Ua + Ub) := by
  subst eIplus eIminus
  grind

/-- For three Friedel pairs with positive model quotients and fixed weights, χ² at any slope gam equals χ² at the Parsons slope ghat plus Ws·(gam − ghat)². -/
theorem parsons_chi_squared_completed_square (Qa Qb Qc sa sb sc oa ob oc gam Ws chisq ghat : ℝ) (hQa : 0 < Qa) (hQb : 0 < Qb)
    (hQc : 0 < Qc) (hsa : 0 < sa) (hsb : 0 < sb) (hsc : 0 < sc)
    (eWs : Ws = Qa ^ 2 / sa ^ 2 + Qb ^ 2 / sb ^ 2 + Qc ^ 2 / sc ^ 2)
    (echisq : chisq = (oa - gam * Qa) ^ 2 / sa ^ 2 + (ob - gam * Qb) ^ 2 / sb ^ 2 + (oc - gam * Qc) ^ 2 / sc ^ 2)
    (eghat : ghat = (Qa * oa / sa ^ 2 + Qb * ob / sb ^ 2 + Qc * oc / sc ^ 2) / Ws) :
    chisq = (oa - ghat * Qa) ^ 2 / sa ^ 2 + (ob - ghat * Qb) ^ 2 / sb ^ 2 + (oc - ghat * Qc) ^ 2 / sc ^ 2 + Ws * (gam - ghat) ^ 2 := by
  subst eghat echisq eWs
  field_simp
  ring

/-- If the expected counts of two mates, proportional to 1 + qq and 1 − qq, are multiplied by 1 + eta and 1 − eta respectively, with qq and eta positive, their quotient becomes (qq + eta)/(1 + qq·eta). -/
theorem quotient_with_unequal_scales_of_mates (qq eta qeta : ℝ) (hqq : 0 < qq) (heta : 0 < eta)
    (hne : (1 + qq) * (1 + eta) + (1 - qq) * (1 - eta) ≠ 0)
    (eqeta : qeta = ((1 + qq) * (1 + eta) - (1 - qq) * (1 - eta)) / ((1 + qq) * (1 + eta) + (1 - qq) * (1 - eta))) :
    qeta = (qq + eta) / (1 + qq * eta) := by
  subst eqeta
  field_simp
  ring

/-- In a fit to three Friedel pairs with positive model quotients and fixed weights, adding a positive offset eta to the observed quotient oa changes the Parsons estimate xhat by −Qa·eta/(2·Ws·sa²). -/
theorem parsons_estimate_shift_from_offset_in_one_quotient (eta Qa Qb Qc sa sb sc oa ob oc Ws ghat xhat : ℝ) (heta : 0 < eta) (hQa : 0 < Qa)
    (hQb : 0 < Qb) (hQc : 0 < Qc) (hsa : 0 < sa) (hsb : 0 < sb) (hsc : 0 < sc)
    (eWs : Ws = Qa ^ 2 / sa ^ 2 + Qb ^ 2 / sb ^ 2 + Qc ^ 2 / sc ^ 2)
    (eghat : ghat = (Qa * oa / sa ^ 2 + Qb * ob / sb ^ 2 + Qc * oc / sc ^ 2) / Ws)
    (exhat : xhat = (1 - ghat) / 2) :
    (1 - (Qa * (oa + eta) / sa ^ 2 + Qb * ob / sb ^ 2 + Qc * oc / sc ^ 2) / (Qa ^ 2 / sa ^ 2 + Qb ^ 2 / sb ^ 2 + Qc ^ 2 / sc ^ 2)) / 2 - xhat = (-Qa) * eta / (2 * Ws * sa ^ 2) := by
  subst exhat eghat eWs
  field_simp
  ring

/-- Twice the sum of the squared count residuals of two Friedel mates equals the squared residual of their sum plus the squared residual of their difference. The predicted sum Kk·(Ua + Ub) does not contain xx, and the predicted difference is (1 − 2·xx)·Kk·(Ua − Ub). -/
theorem flack_residuals_split_into_sum_and_difference (Ua Ub Kk xx Na Nb Iminus Iplus : ℝ) (hUa : 0 < Ua) (hUb : 0 < Ub) (hKk : 0 < Kk)
    (hxx : 0 < xx) (hNa : 0 < Na) (hNb : 0 < Nb)
    (eIminus : Iminus = Kk * ((1 - xx) * Ub + xx * Ua))
    (eIplus : Iplus = Kk * ((1 - xx) * Ua + xx * Ub)) :
    2 * ((Na - Iplus) ^ 2 + (Nb - Iminus) ^ 2) = (Na + Nb - Kk * (Ua + Ub)) ^ 2 + (Na - Nb - (1 - 2 * xx) * Kk * (Ua - Ub)) ^ 2 := by
  subst eIplus eIminus
  ring

/-- For three atoms whose scattering factors have positive real parts f and positive imaginary parts g, (Σf²)·(Σg²) − (Σf·g)² equals Cab² + Cac² + Cbc². -/
theorem lagrange_identity_for_three_scattering_factors (fa fb fc ga gb gc Cab Cac Cbc : ℝ) (hfa : 0 < fa) (hfb : 0 < fb) (hfc : 0 < fc)
    (hga : 0 < ga) (hgb : 0 < gb) (hgc : 0 < gc) (eCab : Cab = fa * gb - fb * ga)
    (eCac : Cac = fa * gc - fc * ga) (eCbc : Cbc = fb * gc - fc * gb) :
    (fa ^ 2 + fb ^ 2 + fc ^ 2) * (ga ^ 2 + gb ^ 2 + gc ^ 2) - (fa * ga + fb * gb + fc * gc) ^ 2 = Cab ^ 2 + Cac ^ 2 + Cbc ^ 2 := by
  subst eCbc eCac eCab
  ring

end FriedelPairsAndTheEstimationOf
